import Mathlib

/-!
# Nucleation during the build-up of the adatom density

Silicon adatoms land on an initially bare Si₃N₄ mask at a constant rate g per area and are lost at the rate n/a, where n is their density and a their lifetime. Capture by nuclei is neglected, so at time t the density is n = g·a·(1 − exp(−t/a)). A critical cluster holds i atoms, and stable nuclei form at the rate J = K·n^(i+1), with constant K and steady value J_ss = K·(g·a)^(i+1). Nuclei neither vanish nor merge, so their density N is the time integral of J from 0.

The variable x = t/a is time in units of the lifetime, and v = 1 − exp(−x) is the adatom density as a fraction of its steady value g·a. Thus J/J_ss = v^(i+1), and N/(J_ss·a) is the integral of v^(i+1) over x, or of v^(i+1)/(1 − v) over v.
-/

open Real

namespace NucleationDuringTheBuildUpOf

/-- For positive time t, supply rate g and lifetime a, the adatom density n = g·a·(1 − exp(−t/a)) has the time derivative g − n/a, supply minus loss. -/
theorem adatom_density_satisfies_rate_equation (t g a : ℝ) (ht : 0 < t) (hg : 0 < g) (ha : 0 < a) :
    deriv (fun t ↦ g * a * (1 - exp ((-t) / a))) t = g - g * a * (1 - exp ((-t) / a)) / a := by
  have hder : HasDerivAt (fun t ↦ g * a * (1 - exp ((-t) / a))) _ t :=
    (((hasDerivAt_id' _).fun_neg.div_const a).exp.const_sub 1).const_mul (g * a)
  rw [hder.deriv]
  field_simp
  ring

/-- For v > 0 and v ≠ 1, the integrand v⁴/(1 − v) for critical size i = 3 equals 1/(1 − v) minus the geometric sum 1 + v + v² + v³. -/
theorem nucleation_integrand_geometric_split_critical_size_three (v : ℝ) (hv : 0 < v) (hne : 1 - v ≠ 0) :
    v ^ 4 / (1 - v) = 1 / (1 - v) - (1 + v + v ^ 2 + v ^ 3) := by
  field_simp
  ring

/-- With v = 1 − exp(−x) and x > 0, the derivative of x − v − v²/2 − v³/3 − v⁴/4 with respect to the scaled time x is v⁴, the scaled nucleation rate J/J_ss for critical size i = 3. -/
theorem antiderivative_of_scaled_nucleation_rate_critical_size_three (x : ℝ) (hx : 0 < x) :
    deriv (fun x ↦ x - (1 - exp (-x)) - (1 - exp (-x)) ^ 2 / 2 - (1 - exp (-x)) ^ 3 / 3 - (1 - exp (-x)) ^ 4 / 4) x = (1 - exp (-x)) ^ 4 := by
  have hder : HasDerivAt (fun x ↦ x - (1 - exp (-x)) - (1 - exp (-x)) ^ 2 / 2 - (1 - exp (-x)) ^ 3 / 3 - (1 - exp (-x)) ^ 4 / 4) _ x :=
    ((((hasDerivAt_id' _).fun_sub ((hasDerivAt_id' _).fun_neg.exp.const_sub 1)).fun_sub ((((hasDerivAt_id' _).fun_neg.exp.const_sub 1).fun_pow 2).div_const 2)).fun_sub ((((hasDerivAt_id' _).fun_neg.exp.const_sub 1).fun_pow 3).div_const 3)).fun_sub ((((hasDerivAt_id' _).fun_neg.exp.const_sub 1).fun_pow 4).div_const 4)
  rw [hder.deriv]
  ring

/-- With v = 1 − exp(−x) and x > 0, the derivative of x − v − v²/2 with respect to the scaled time x is v², the scaled nucleation rate J/J_ss for critical size i = 1. -/
theorem antiderivative_of_scaled_nucleation_rate_critical_size_one (x : ℝ) (hx : 0 < x) :
    deriv (fun x ↦ x - (1 - exp (-x)) - (1 - exp (-x)) ^ 2 / 2) x = (1 - exp (-x)) ^ 2 := by
  have hder : HasDerivAt (fun x ↦ x - (1 - exp (-x)) - (1 - exp (-x)) ^ 2 / 2) _ x :=
    ((hasDerivAt_id' _).fun_sub ((hasDerivAt_id' _).fun_neg.exp.const_sub 1)).fun_sub ((((hasDerivAt_id' _).fun_neg.exp.const_sub 1).fun_pow 2).div_const 2)
  rw [hder.deriv]
  ring

end NucleationDuringTheBuildUpOf
